import Mathlib

/-!
# Negative effective U from Jahn–Teller relaxation of a defect

A defect orbital holds n = 0, 1 or 2 electrons and couples to one nuclear coordinate q. Its energy is n·e0 − n·v·q + k·q²/2, plus the repulsion u when n = 2. Here e0 is the orbital energy at q = 0, v > 0 the coupling constant and k > 0 the force constant. The relaxed energy Eₙ is the value at the minimum q = n·v/k, so E₀ = 0. The Jahn–Teller energy is E_JT = v²/(2k), and U_eff = E₂ + E₀ − 2E₁. Electrons come from a reservoir of chemical potential m; the zero-temperature grand potentials are Ωₙ = Eₙ − n·m. At inverse temperature β, put x = β(m − E₂/2) and g = exp(β·U_eff/2). The statistical weights of n = 0, 1, 2, including spin degeneracy, are taken as exp(−x), 2g, exp(x).
-/

open Real

namespace NegativeEffectiveUFromJahnTeller

/-- The force on the nuclear coordinate, minus the derivative of n·e0 − n·v·q + k·q²/2 with respect to q, is n·v − k·q. -/
theorem force_on_nuclear_coordinate (v k e0 q n : ℝ) (hv : 0 < v) (hk : 0 < k) :
    -deriv (fun q ↦ n * e0 - n * v * q + k * q ^ 2 / 2) q = n * v - k * q := by
  have hder : HasDerivAt (fun q ↦ n * e0 - n * v * q + k * q ^ 2 / 2) _ q :=
    (((hasDerivAt_id' _).const_mul (n * v)).const_sub (n * e0)).fun_add ((((hasDerivAt_id' _).fun_pow 2).const_mul k).div_const 2)
  rw [hder.deriv]
  ring

/-- The coupling and elastic energies add up to a parabola with force constant k, centred at q = n·v/k and lowered by n²·E_JT. -/
theorem coupling_plus_elastic_energy_eq_shifted_parabola (v k q n : ℝ) (hv : 0 < v) (hk : 0 < k) :
    (-n) * v * q + k * q ^ 2 / 2 = k * (q - n * v / k) ^ 2 / 2 - n ^ 2 * v ^ 2 / (2 * k) := by
  field_simp
  ring

/-- At q = v/k the singly occupied defect has the energy E₁ = e0 − E_JT. -/
theorem relaxed_energy_of_one_electron (v k e0 : ℝ) (hv : 0 < v) (hk : 0 < k) :
    e0 - v * (v / k) + k * (v / k) ^ 2 / 2 = e0 - v ^ 2 / (2 * k) := by
  field_simp
  ring

/-- The second occupancy level, the difference E₂ − E₁ between the relaxed energies with two electrons and with one, is e0 + u − 3E_JT. -/
theorem second_occupancy_level (v k u e0 : ℝ) (hv : 0 < v) (hk : 0 < k) (hu : 0 < u) :
    2 * e0 + u - 2 * v * (2 * v / k) + k * (2 * v / k) ^ 2 / 2 - (e0 - v * (v / k) + k * (v / k) ^ 2 / 2) = e0 + u - 3 * v ^ 2 / (2 * k) := by
  field_simp
  ring

/-- The effective interaction U_eff, which is E₂ − 2E₁ since E₀ = 0, equals u − 2E_JT. -/
theorem effective_u_eq_repulsion_minus_twice_jahn_teller_energy (v k u e0 : ℝ) (hv : 0 < v) (hk : 0 < k) (hu : 0 < u) :
    2 * e0 + u - 2 * v * (2 * v / k) + k * (2 * v / k) ^ 2 / 2 - 2 * (e0 - v * (v / k) + k * (v / k) ^ 2 / 2) = u - 2 * v ^ 2 / (2 * k) := by
  field_simp
  ring

/-- The energy of the doubly occupied defect falls by E_JT when q moves from the one-electron minimum v/k to the two-electron minimum 2v/k. -/
theorem relaxation_after_second_electron_releases_jahn_teller_energy (v k : ℝ) (hv : 0 < v) (hk : 0 < k) :
    (-2) * v * (v / k) + k * (v / k) ^ 2 / 2 - ((-2) * v * (2 * v / k) + k * (2 * v / k) ^ 2 / 2) = v ^ 2 / (2 * k) := by
  field_simp
  ring

/-- For every chemical potential m, the grand potential Ω₁ minus the mean of Ω₀ = 0 and Ω₂ equals −U_eff/2. -/
theorem single_occupancy_grand_potential_minus_mean (v k u e0 m : ℝ) (hv : 0 < v) (hk : 0 < k) (hu : 0 < u) :
    e0 - v ^ 2 / (2 * k) - m - (2 * e0 + u - 4 * v ^ 2 / (2 * k) - 2 * m) / 2 = (-(u - 2 * v ^ 2 / (2 * k))) / 2 := by
  ring

/-- Half the relaxed two-electron energy, E₂/2, which is the chemical potential where Ω₀ and Ω₂ coincide, equals e0 + u/2 − 2E_JT. -/
theorem empty_and_double_occupancy_crossing_potential (v k u e0 : ℝ) (hv : 0 < v) (hk : 0 < k) (hu : 0 < u) :
    (2 * e0 + u - 2 * v * (2 * v / k) + k * (2 * v / k) ^ 2 / 2) / 2 = e0 + u / 2 - 2 * v ^ 2 / (2 * k) := by
  field_simp
  ring

/-- With the weights exp(−x), 2g and exp(x) for zero, one and two electrons, the probability of single occupancy is g/(g + cosh x). -/
theorem single_occupancy_probability (g x : ℝ) (hg : 0 < g) :
    2 * g / (exp (-x) + 2 * g + exp x) = g / (g + cosh x) := by
  simp only [Real.sinh_eq, Real.cosh_eq, Real.tanh_eq_sinh_div_cosh]
  field_simp
  ring

end NegativeEffectiveUFromJahnTeller
